import Mathlib

/-!
# Transistor counts of XOR and parity switch networks

The number of transistors in an XOR pull-down network is inferred from three capacitances: s for pads and wiring alone, t with the XOR network added, and r with a reference bank of m transistors added instead. All transistors have the same gate capacitance and pads and wiring are common to all three structures, so the count is m(t − s)/(r − s).

A lower bound on the count in series-parallel networks uses pairs of one blocking and one conducting input word that differ in exactly one input. For two networks in parallel, the conducting words are split into disjoint sets of sizes p and q, which contribute u and w such pairs.

For parity of n inputs, this bound is n², while a ladder network with shared internal nodes uses 4n − 4 transistors.
-/

open Real

namespace TransistorCountsOfXorAndParity

/-- The derivative of the inferred transistor count with respect to the capacitance t of the structure with the XOR network is m/(r − s). -/
theorem deriv_count_wrt_xor_capacitance (s t r m : ℝ) (hs : 0 < s) (ht : 0 < t) (hr : 0 < r) (hm : 0 < m) (hne : r - s ≠ 0) :
    deriv (fun t ↦ m * (t - s) / (r - s)) t = m / (r - s) := by
  have hder : HasDerivAt (fun t ↦ m * (t - s) / (r - s)) _ t :=
    (((hasDerivAt_id' _).sub_const s).const_mul m).div_const (r - s)
  rw [hder.deriv]
  ring

/-- The derivative of the inferred transistor count with respect to the capacitance s of pads and wiring is −m(r − t)/(r − s)². -/
theorem deriv_count_wrt_pad_capacitance (s t r m : ℝ) (hs : 0 < s) (ht : 0 < t) (hr : 0 < r) (hm : 0 < m) (hne : r - s ≠ 0)
    (hne1 : (r - s) ^ 2 ≠ 0) :
    deriv (fun s ↦ m * (t - s) / (r - s)) s = (-m) * (r - t) / (r - s) ^ 2 := by
  have hder : HasDerivAt (fun s ↦ m * (t - s) / (r - s)) _ s :=
    (((hasDerivAt_id' _).const_sub t).const_mul m).fun_div ((hasDerivAt_id' _).const_sub r) hne
  rw [hder.deriv]
  ring

/-- The derivative of the inferred transistor count with respect to the capacitance r of the structure with the reference bank is −m(t − s)/(r − s)². -/
theorem deriv_count_wrt_bank_capacitance (s t r m : ℝ) (hs : 0 < s) (ht : 0 < t) (hr : 0 < r) (hm : 0 < m) (hne : r - s ≠ 0)
    (hne1 : (r - s) ^ 2 ≠ 0) :
    deriv (fun r ↦ m * (t - s) / (r - s)) r = (-m) * (t - s) / (r - s) ^ 2 := by
  have hder : HasDerivAt (fun r ↦ m * (t - s) / (r - s)) _ r :=
    (hasDerivAt_const _ (m * (t - s))).fun_div ((hasDerivAt_id' _).sub_const s) hne
  rw [hder.deriv]
  ring

/-- The sum of the terms u²/p and w²/q for the two sets of conducting words, minus the term (u + w)²/(p + q) for their union, equals (uq − wp)²/(pq(p + q)). -/
theorem split_pair_terms_sub_combined_term (u w p q : ℝ) (hu : 0 < u) (hw : 0 < w) (hp : 0 < p) (hq : 0 < q) :
    u ^ 2 / p + w ^ 2 / q - (u + w) ^ 2 / (p + q) = (u * q - w * p) ^ 2 / (p * q * (p + q)) := by
  field_simp
  ring

/-- The series-parallel lower bound n² for parity of n inputs, minus the ladder's transistor count 4n − 4, equals (n − 2)². -/
theorem parity_bound_sub_ladder_count (n : ℝ) (hn : 0 < n) :
    n ^ 2 - (4 * n - 4) = (n - 2) ^ 2 := by
  ring

end TransistorCountsOfXorAndParity
